import Mathlib

/-!
# Photoelectron anisotropy in S 3p ionisation

Linearly polarised light ionises unpolarised S 3p⁴ ³P atoms to S⁺ 3p³ in LS coupling and the dipole approximation. The photoelectron leaves as an s or d wave, with real radial integrals R₀ and R₂, and its angular distribution is proportional to 1 + β P₂(cos θ), with θ measured from the polarisation axis.

The ratio R₀/R₂ is rr, and its inverse R₂/R₀ is kk. Dl is the d-wave phase minus the s-wave phase, including the Coulomb part and the weighted mean of the d-wave phases φ_L that depend on the total orbital momentum L. For the ion term ²P, ep is φ₁ − φ₂. The β without phase splitting, which always holds for ⁴S, is b1 as a function of rr and b1inv as a function of kk.
-/

open Real

namespace PhotoelectronAnisotropyInSPIonisation

/-- The asymmetry parameter without phase splitting, (2 − 4r cos Δ)/(r² + 2), becomes (2k² − 4k cos Δ)/(1 + 2k²) when the ratio of radial integrals is written as r = 1/k. -/
theorem beta_without_splitting_in_inverse_ratio (Dl kk b1inv : ℝ) (hDl : 0 < Dl) (hkk : 0 < kk)
    (eb1inv : b1inv = (2 * kk ^ 2 - 4 * kk * cos Dl) / (1 + 2 * kk ^ 2)) :
    (2 - 4 * (1 / kk) * cos Dl) / ((1 / kk) ^ 2 + 2) = b1inv := by
  subst eb1inv
  field_simp

/-- At R₀/R₂ = √2, where the s and d waves have equal cross sections, the asymmetry parameter without phase splitting is 1/2 − √2 cos Δ. -/
theorem beta_at_equal_s_and_d_cross_sections (Dl : ℝ) (hDl : 0 < Dl) :
    (2 - 4 * √2 * cos Dl) / ((√2) ^ 2 + 2) = 1 / 2 - √2 * cos Dl := by
  simp
  ring

end PhotoelectronAnisotropyInSPIonisation
